import Mathlib

/-!
# The oxidation-induced stacking-fault ring in silicon and the ratio v/G

A silicon crystal is pulled at speed vs (also vbig). At distance zs from the interface, 1/T = 1/Ts + Gs·zs/Ts², with melting temperature Ts and axial gradient Gs. Vacancies and interstitials (interface concentrations Vms, Ims; diffusivities DVs, DIs) drift and diffuse axially, recombining in pairs; their concentration product is proportional to exp(−2Es/(ks·T)), with mean formation energy Es and Boltzmann constant ks.

Define bts = Es/(ks·Ts²), ls = 1/(bts·Gs), ss = zs/ls, xs = vs/Gs, xvs = bts·DVs, Ds = Vms − Ims and the critical ratio xcs = bts·(DIs·Ims − DVs·Vms)/Ds.

A two-site model links the interface, over length ls, to a cold site with concentrations nVs, nIs. The stacking-fault ring is assumed where the surviving vacancy concentration equals Cs. In the ring-area theorem, xs is the ring's ratio and Gs the on-axis gradient, growing radially as Gs·(1 + bs·r²/R²) for crystal radius R.
-/

open Real

namespace TheOxidationInducedStackingFaultRing

/-- The temperature profile given by 1/T = 1/Ts + Gs·zs/Ts² has the derivative −Gs with respect to zs at the interface zs = 0. -/
theorem temperature_slope_at_interface (Gs Ts : ℝ) (hGs : 0 < Gs) (hTs : 0 < Ts) (hne : 1 / Ts + Gs * 0 / Ts ^ 2 ≠ 0) :
    deriv (fun zs ↦ 1 / (1 / Ts + Gs * zs / Ts ^ 2)) 0 = -Gs := by
  have hder : HasDerivAt (fun zs ↦ 1 / (1 / Ts + Gs * zs / Ts ^ 2)) _ 0 :=
    (hasDerivAt_const _ 1).fun_div ((((hasDerivAt_id' _).const_mul Gs).div_const (Ts ^ 2)).const_add (1 / Ts)) (by positivity)
  rw [hder.deriv]
  field_simp
  ring

/-- Along this temperature profile, the Boltzmann factor of the concentration product relative to its interface value, exp(−(2Es/ks)·(1/T − 1/Ts)), equals exp(−2·zs·Gs·Es/(ks·Ts²)). -/
theorem concentration_product_decays_exponentially (Gs Es Ts ks zs : ℝ) (hGs : 0 < Gs) (hEs : 0 < Es) (hTs : 0 < Ts) (hks : 0 < ks)
    (hzs : 0 < zs) :
    exp ((-2) * Es / ks * (1 / Ts + Gs * zs / Ts ^ 2 - 1 / Ts)) = exp ((-2) * zs * Gs * Es / (ks * Ts ^ 2)) := by
  ring

/-- The vacancy flux into the cold site by drift and diffusion, minus the flux vs·nVs carried out by the moving crystal, equals (vs + DVs/ls)·(Vms − nVs). -/
theorem net_vacancy_inflow_factorizes (vs ls Vms DVs nVs : ℝ) (hvs : 0 < vs) (hls : 0 < ls) (hVms : 0 < Vms) (hDVs : 0 < DVs)
    (hnVs : 0 < nVs) :
    vs * Vms + DVs * (Vms - nVs) / ls - vs * nVs = (vs + DVs / ls) * (Vms - nVs) := by
  ring

/-- On the vacancy branch of the two-site model, the surviving concentration Ds·(xs − xcs)/(xs + xvs) has the derivative Ds·(xcs + xvs)/(xs + xvs)² with respect to xs. -/
theorem vacancy_branch_slope (xs xcs xvs Ds : ℝ) (hxs : 0 < xs) (hxcs : 0 < xcs) (hxvs : 0 < xvs) (hDs : 0 < Ds) :
    deriv (fun xs ↦ Ds * (xs - xcs) / (xs + xvs)) xs = Ds * (xcs + xvs) / (xs + xvs) ^ 2 := by
  have hder : HasDerivAt (fun xs ↦ Ds * (xs - xcs) / (xs + xvs)) _ xs :=
    (((hasDerivAt_id' _).sub_const xcs).const_mul Ds).fun_div ((hasDerivAt_id' _).add_const xvs) (by positivity)
  rw [hder.deriv]
  ring

/-- At the ring ratio xs = (Ds·xcs + Cs·xvs)/(Ds − Cs), the vacancy-branch expression Ds·(xs − xcs)/(xs + xvs) equals Cs, provided the denominators are nonzero. -/
theorem vacancy_branch_equals_threshold_at_ring_ratio (xcs xvs Ds Cs : ℝ) (hxcs : 0 < xcs) (hxvs : 0 < xvs) (hDs : 0 < Ds) (hCs : 0 < Cs)
    (hne : (Ds * xcs + Cs * xvs) / (Ds - Cs) + xvs ≠ 0) (hne1 : Ds - Cs ≠ 0) :
    Ds * ((Ds * xcs + Cs * xvs) / (Ds - Cs) - xcs) / ((Ds * xcs + Cs * xvs) / (Ds - Cs) + xvs) = Cs := by
  grind

/-- For Ds ≠ Cs, the ring ratio (Ds·xcs + Cs·xvs)/(Ds − Cs) equals the critical ratio xcs plus the offset Cs·(xcs + xvs)/(Ds − Cs). -/
theorem ring_ratio_eq_critical_ratio_plus_offset (xcs xvs Ds Cs : ℝ) (hxcs : 0 < xcs) (hxvs : 0 < xvs) (hDs : 0 < Ds) (hCs : 0 < Cs)
    (hne : Ds - Cs ≠ 0) :
    (Ds * xcs + Cs * xvs) / (Ds - Cs) = xcs + Cs * (xcs + xvs) / (Ds - Cs) := by
  field_simp
  ring

/-- The expression (vbig/(xs·Gs) − 1)/bs for the fraction of the cross-section enclosed by the ring equals (vbig − v₀)/(v_R − v₀). Here v₀ = xs·Gs and v_R = xs·Gs·(1 + bs) are the pull rates that put the ring on the axis and at the edge. -/
theorem ring_area_fraction_linear_in_pull_rate (xs bs Gs vbig : ℝ) (hxs : 0 < xs) (hbs : 0 < bs) (hGs : 0 < Gs) (hvbig : 0 < vbig)
    (hne : xs * Gs * (1 + bs) - xs * Gs ≠ 0) :
    (vbig / (xs * Gs) - 1) / bs = (vbig - xs * Gs) / (xs * Gs * (1 + bs) - xs * Gs) := by
  grind

/-- In a continuous column with the profiles Vms·exp(−bts·Gs·zs) and Ims·exp(−bts·Gs·zs), the vacancy flux minus the interstitial flux, by drift and diffusion and divided by Gs, equals Ds·(vs/Gs − xcs)·exp(−bts·Gs·zs). -/
theorem net_flux_of_exponential_profiles (Gs vs Vms Ims DVs DIs bts zs : ℝ) (hGs : 0 < Gs) (hvs : 0 < vs) (hVms : 0 < Vms)
    (hIms : 0 < Ims) (hDVs : 0 < DVs) (hDIs : 0 < DIs) (hbts : 0 < bts) (hzs : 0 < zs)
    (hne : Vms - Ims ≠ 0) :
    (vs * (Vms - Ims) * exp ((-bts) * Gs * zs) - DVs * deriv (fun zs ↦ Vms * exp ((-bts) * Gs * zs)) zs + DIs * deriv (fun zs ↦ Ims * exp ((-bts) * Gs * zs)) zs) / Gs = (Vms - Ims) * (vs / Gs - bts * (DIs * Ims - DVs * Vms) / (Vms - Ims)) * exp ((-bts) * Gs * zs) := by
  have hder1 : HasDerivAt (fun zs ↦ Vms * exp ((-bts) * Gs * zs)) _ zs :=
    ((hasDerivAt_id' _).const_mul ((-bts) * Gs)).exp.const_mul Vms
  have hder2 : HasDerivAt (fun zs ↦ Ims * exp ((-bts) * Gs * zs)) _ zs :=
    ((hasDerivAt_id' _).const_mul ((-bts) * Gs)).exp.const_mul Ims
  rw [hder1.deriv, hder2.deriv]
  field_simp
  ring

/-- In the scaled distance ss, the profiles Vms·exp(−ss) and Ims·exp(−ss) give a net flux (vacancies minus interstitials, divided by the gradient) of Ds·(xs − xcs)·exp(−ss). -/
theorem scaled_net_flux_of_exponential_profiles (xs ss Vms Ims DVs DIs bts : ℝ) (hxs : 0 < xs) (hss : 0 < ss) (hVms : 0 < Vms)
    (hIms : 0 < Ims) (hDVs : 0 < DVs) (hDIs : 0 < DIs) (hbts : 0 < bts) (hne : Vms - Ims ≠ 0) :
    xs * (Vms - Ims) * exp (-ss) - bts * DVs * deriv (fun ss ↦ Vms * exp (-ss)) ss + bts * DIs * deriv (fun ss ↦ Ims * exp (-ss)) ss = (Vms - Ims) * (xs - bts * (DIs * Ims - DVs * Vms) / (Vms - Ims)) * exp (-ss) := by
  have hder1 : HasDerivAt (fun ss ↦ Vms * exp (-ss)) _ ss :=
    (hasDerivAt_id' _).fun_neg.exp.const_mul Vms
  have hder2 : HasDerivAt (fun ss ↦ Ims * exp (-ss)) _ ss :=
    (hasDerivAt_id' _).fun_neg.exp.const_mul Ims
  rw [hder1.deriv, hder2.deriv]
  field_simp
  ring

end TheOxidationInducedStackingFaultRing
